import Mathlib

/-!
# Neutron contrast variation in a two-element glass

An isotropic glass of two elements scatters neutrons once, in the static approximation. Isotopes are distributed at random over the sites of their element. Samples differ only in isotopic composition and share the same atomic structure.

For a pair of atoms of one element, p and q are the scattering lengths of its two isotopes, w is the fraction of the first, and k is the cosine of the phase difference between the two scattered waves.

For the glass, c1 and c2 are the atomic fractions, and xᵢ and yᵢ are the mean scattering lengths of elements 1 and 2 in sample i. uαβ = Sαβ − 1, with Sαβ the Faber–Ziman partial structure factor. Fᵢ is the intensity per atom without its self term, Dᵢⱼ = (Fᵢ − Fⱼ)/(xᵢ − xⱼ), and mᵢⱼ = xᵢyⱼ − xⱼyᵢ. The lengths, k and uαβ are taken as positive.
-/

open Real

namespace NeutronContrastVariationInATwo

/-- The intensity scattered by two atoms of one element, averaged over independent isotope assignments, is a self term with the mean square scattering length plus an interference term with the square of the mean length. -/
theorem isotope_averaged_pair_intensity_eq_self_add_distinct (p q w k : ℝ) (hp : 0 < p) (hq : 0 < q) (hw : 0 < w) (hk : 0 < k) :
    w ^ 2 * (2 * p ^ 2 + 2 * p ^ 2 * k) + 2 * w * (1 - w) * (p ^ 2 + q ^ 2 + 2 * p * q * k) + (1 - w) ^ 2 * (2 * q ^ 2 + 2 * q ^ 2 * k) = 2 * (w * p ^ 2 + (1 - w) * q ^ 2) + 2 * k * (w * p + (1 - w) * q) ^ 2 := by
  ring

/-- If two samples have the same mean scattering length y2 of element 2, the difference F1 − F2 contains only the 1–1 and 1–2 partials. -/
theorem first_difference_cancels_partial_22 (c1 c2 x1 x2 y2 u11 u12 u22 F2 : ℝ) (hc1 : 0 < c1) (hc2 : 0 < c2) (hx1 : 0 < x1)
    (hx2 : 0 < x2) (hy2 : 0 < y2) (hu11 : 0 < u11) (hu12 : 0 < u12) (hu22 : 0 < u22)
    (eF2 : F2 = c1 ^ 2 * x2 ^ 2 * u11 + 2 * c1 * c2 * x2 * y2 * u12 + c2 ^ 2 * y2 ^ 2 * u22) :
    c1 ^ 2 * x1 ^ 2 * u11 + 2 * c1 * c2 * x1 * y2 * u12 + c2 ^ 2 * y2 ^ 2 * u22 - F2 = c1 ^ 2 * (x1 ^ 2 - x2 ^ 2) * u11 + 2 * c1 * c2 * y2 * (x1 - x2) * u12 := by
  subst eF2
  ring

/-- For three samples with the same mean scattering length y2 of element 2 and different lengths of element 1, the difference D12 − D23 divided by c1²(x1 − x3) equals u11. -/
theorem second_difference_isolates_partial_11 (c1 c2 x1 x2 x3 y2 u11 u12 u22 F2 D12 D23 : ℝ) (hc1 : 0 < c1) (hc2 : 0 < c2)
    (hx1 : 0 < x1) (hx2 : 0 < x2) (hx3 : 0 < x3) (hy2 : 0 < y2) (hu11 : 0 < u11)
    (hu12 : 0 < u12) (hu22 : 0 < u22) (hne : x1 - x2 ≠ 0) (hne1 : x2 - x3 ≠ 0)
    (hne2 : c1 ^ 2 * (x1 - x3) ≠ 0)
    (eF2 : F2 = c1 ^ 2 * x2 ^ 2 * u11 + 2 * c1 * c2 * x2 * y2 * u12 + c2 ^ 2 * y2 ^ 2 * u22)
    (eD12 : D12 = (c1 ^ 2 * x1 ^ 2 * u11 + 2 * c1 * c2 * x1 * y2 * u12 + c2 ^ 2 * y2 ^ 2 * u22 - F2) / (x1 - x2))
    (eD23 : D23 = (F2 - (c1 ^ 2 * x3 ^ 2 * u11 + 2 * c1 * c2 * x3 * y2 * u12 + c2 ^ 2 * y2 ^ 2 * u22)) / (x2 - x3)) :
    (D12 - D23) / (c1 ^ 2 * (x1 - x3)) = u11 := by
  subst eD23 eD12 eF2
  grind

/-- When the mean scattering lengths of both elements may vary and their ratios differ between any two of the three samples, this weighted combination of F1, F2 and F3 equals c1²u11. -/
theorem partial_11_from_three_general_contrasts (c1 c2 x1 x2 x3 y1 y2 y3 u11 u12 u22 F1 F2 F3 m12 m13 m23 : ℝ) (hc1 : 0 < c1)
    (hc2 : 0 < c2) (hx1 : 0 < x1) (hx2 : 0 < x2) (hx3 : 0 < x3) (hy1 : 0 < y1) (hy2 : 0 < y2)
    (hy3 : 0 < y3) (hu11 : 0 < u11) (hu12 : 0 < u12) (hu22 : 0 < u22) (hne : m12 * m13 ≠ 0)
    (hne1 : m12 * m23 ≠ 0) (hne2 : m13 * m23 ≠ 0)
    (eF1 : F1 = c1 ^ 2 * x1 ^ 2 * u11 + 2 * c1 * c2 * x1 * y1 * u12 + c2 ^ 2 * y1 ^ 2 * u22)
    (eF2 : F2 = c1 ^ 2 * x2 ^ 2 * u11 + 2 * c1 * c2 * x2 * y2 * u12 + c2 ^ 2 * y2 ^ 2 * u22)
    (eF3 : F3 = c1 ^ 2 * x3 ^ 2 * u11 + 2 * c1 * c2 * x3 * y3 * u12 + c2 ^ 2 * y3 ^ 2 * u22)
    (em12 : m12 = x1 * y2 - x2 * y1) (em13 : m13 = x1 * y3 - x3 * y1)
    (em23 : m23 = x2 * y3 - x3 * y2) :
    F1 * y2 * y3 / (m12 * m13) - F2 * y1 * y3 / (m12 * m23) + F3 * y1 * y2 / (m13 * m23) = c1 ^ 2 * u11 := by
  subst em23 em13 em12 eF3 eF2 eF1
  grind

end NeutronContrastVariationInATwo
